import Mathlib

/-!
# Differences of circular transition weights on P, Q and R lines

In polarisation spectroscopy, a circularly polarised pump makes a gas absorb the probe's two circular components differently. An electric dipole line joins a lower rotational level J to an upper level J−1, J or J+1 (P, Q or R line). Absorbing component ± takes sublevel M to M±1 with weight w±(M), the squared dipole matrix element divided by its mean over M. The weights' closed forms, from 3j symbols, are premises.

Jq is J; Mq and Mu are the lower and upper magnetic quantum numbers M and M′. All three are treated as positive reals. For the R line, wRp = w₊(M) and wRm = w₋(M) belong to transitions leaving M, while uRp = w₊(M′−1) and uRm = w₋(M′+1) belong to transitions reaching M′. The Q-line counterparts are wQp, wQm, uQp, uQm; the P-line counterparts are wPp, wPm, uPp, uPm.
-/

open Real

namespace DifferencesOfCircularTransitionWeightsOn

/-- On an R line with J > 0, the weights of the two circular transitions leaving a lower sublevel M > 0 differ by w₊(M) − w₋(M) = 3M/(J+1). -/
theorem r_line_weight_difference_from_lower_sublevel (Jq Mq wRm wRp : ℝ) (hJq : 0 < Jq) (hMq : 0 < Mq)
    (ewRm : wRm = 3 * (Jq - Mq + 1) * (Jq - Mq + 2) / (2 * (Jq + 1) * (2 * Jq + 3)))
    (ewRp : wRp = 3 * (Jq + Mq + 1) * (Jq + Mq + 2) / (2 * (Jq + 1) * (2 * Jq + 3))) :
    wRp - wRm = 3 * Mq / (Jq + 1) := by
  subst ewRp ewRm
  field_simp
  ring

/-- On a Q line with J > 0, the weights of the two circular transitions leaving a lower sublevel M > 0 differ by w₊(M) − w₋(M) = −3M/(J(J+1)). -/
theorem q_line_weight_difference_from_lower_sublevel (Jq Mq wQm wQp : ℝ) (hJq : 0 < Jq) (hMq : 0 < Mq)
    (ewQm : wQm = 3 * (Jq + Mq) * (Jq - Mq + 1) / (2 * Jq * (Jq + 1)))
    (ewQp : wQp = 3 * (Jq - Mq) * (Jq + Mq + 1) / (2 * Jq * (Jq + 1))) :
    wQp - wQm = (-3) * Mq / (Jq * (Jq + 1)) := by
  subst ewQp ewQm
  field_simp
  ring

/-- On a P line with J > 0 and J ≠ 1/2, the weights of the two circular transitions leaving a lower sublevel M > 0 differ by w₊(M) − w₋(M) = −3M/J. -/
theorem p_line_weight_difference_from_lower_sublevel (Jq Mq wPm wPp : ℝ) (hJq : 0 < Jq) (hMq : 0 < Mq) (hne : 2 * Jq * (2 * Jq - 1) ≠ 0)
    (ewPm : wPm = 3 * (Jq + Mq) * (Jq + Mq - 1) / (2 * Jq * (2 * Jq - 1)))
    (ewPp : wPp = 3 * (Jq - Mq) * (Jq - Mq - 1) / (2 * Jq * (2 * Jq - 1))) :
    wPp - wPm = (-3) * Mq / Jq := by
  subst ewPp ewPm
  grind

/-- On an R line with J > 0, the weights of the two circular transitions reaching an upper sublevel M′ > 0 differ by w₊(M′−1) − w₋(M′+1) = 3(2J+1)M′/((J+1)(2J+3)). -/
theorem r_line_weight_difference_into_upper_sublevel (Jq Mu uRm uRp : ℝ) (hJq : 0 < Jq) (hMu : 0 < Mu)
    (euRm : uRm = 3 * (Jq - (Mu + 1) + 1) * (Jq - (Mu + 1) + 2) / (2 * (Jq + 1) * (2 * Jq + 3)))
    (euRp : uRp = 3 * (Jq + (Mu - 1) + 1) * (Jq + (Mu - 1) + 2) / (2 * (Jq + 1) * (2 * Jq + 3))) :
    uRp - uRm = 3 * (2 * Jq + 1) * Mu / ((Jq + 1) * (2 * Jq + 3)) := by
  subst euRp euRm
  field_simp
  ring

/-- On a Q line with J > 0, the weights of the two circular transitions reaching an upper sublevel M′ > 0 differ by w₊(M′−1) − w₋(M′+1) = 3M′/(J(J+1)). -/
theorem q_line_weight_difference_into_upper_sublevel (Jq Mu uQm uQp : ℝ) (hJq : 0 < Jq) (hMu : 0 < Mu)
    (euQm : uQm = 3 * (Jq + (Mu + 1)) * (Jq - (Mu + 1) + 1) / (2 * Jq * (Jq + 1)))
    (euQp : uQp = 3 * (Jq - (Mu - 1)) * (Jq + (Mu - 1) + 1) / (2 * Jq * (Jq + 1))) :
    uQp - uQm = 3 * Mu / (Jq * (Jq + 1)) := by
  subst euQp euQm
  field_simp
  ring

/-- On a P line with J > 0 and J ≠ 1/2, the weights of the two circular transitions reaching an upper sublevel M′ > 0 differ by w₊(M′−1) − w₋(M′+1) = −3(2J+1)M′/(J(2J−1)). -/
theorem p_line_weight_difference_into_upper_sublevel (Jq Mu uPm uPp : ℝ) (hJq : 0 < Jq) (hMu : 0 < Mu) (hne : 2 * Jq * (2 * Jq - 1) ≠ 0)
    (hne1 : Jq * (2 * Jq - 1) ≠ 0)
    (euPm : uPm = 3 * (Jq + (Mu + 1)) * (Jq + (Mu + 1) - 1) / (2 * Jq * (2 * Jq - 1)))
    (euPp : uPp = 3 * (Jq - (Mu - 1)) * (Jq - (Mu - 1) - 1) / (2 * Jq * (2 * Jq - 1))) :
    uPp - uPm = (-3) * (2 * Jq + 1) * Mu / (Jq * (2 * Jq - 1)) := by
  subst euPp euPm
  field_simp
  ring

end DifferencesOfCircularTransitionWeightsOn
